import Mathlib

/-!
# Three-body breakup kinematics: the Dalitz region and the reduced masses

In the breakup 1 + (23) → 1 + 2 + 3, three nonrelativistic particles have positive masses m1, m2, m3, with Mt = m1 + m2 + m3 and m23 = m2 + m3. In the centre-of-mass frame their kinetic energies are e1, e2 and e3 = En − e1 − e2, where En is the total; En, e1, e2 are taken positive. Momentum conservation restricts the energies to the Dalitz region D ≤ 0, where D = (m3·e3 − m1·e1 − m2·e2)² − 4·m1·m2·e1·e2. This condition is a premise; the theorems are algebraic identities. Cq abbreviates m3·En − (m1 + m3)·e1, and Em = En·m23/Mt is the maximum energy of particle 1. The reduced mass of the pair (23) is mur = m2·m3/m23, and that of particle 1 relative to the pair is muR = m1·m23/Mt.
-/

open Real

namespace ThreeBodyBreakupKinematicsTheDalitz

/-- Completing the square in e2, the expression D that defines the Dalitz region equals m23² times the squared distance of e2 from (m23·Cq + 2·m1·m2·e1)/m23², minus 4·m1·m2·m3·Mt·e1·(Em − e1)/m23². -/
theorem dalitz_constraint_completed_square (m1 m2 m3 En e1 e2 Cq Mt m23 Em : ℝ) (hm1 : 0 < m1) (hm2 : 0 < m2) (hm3 : 0 < m3)
    (hEn : 0 < En) (he1 : 0 < e1) (he2 : 0 < e2) (eCq : Cq = m3 * En - (m1 + m3) * e1)
    (eMt : Mt = m1 + m2 + m3) (em23 : m23 = m2 + m3) (eEm : Em = En * m23 / Mt) :
    (m3 * (En - e1 - e2) - m1 * e1 - m2 * e2) ^ 2 - 4 * m1 * m2 * e1 * e2 = m23 ^ 2 * (e2 - (m23 * Cq + 2 * m1 * m2 * e1) / m23 ^ 2) ^ 2 - 4 * m1 * m2 * m3 * Mt * e1 * (Em - e1) / m23 ^ 2 := by
  subst eEm em23 eMt eCq
  field_simp
  ring

/-- The product of the reduced mass of the pair (23) and the reduced mass of particle 1 relative to that pair equals the product of the three masses divided by the total mass. -/
theorem reduced_mass_product_eq_mass_product_div_total_mass (m1 m2 m3 Mt m23 muR mur : ℝ) (hm1 : 0 < m1) (hm2 : 0 < m2) (hm3 : 0 < m3)
    (eMt : Mt = m1 + m2 + m3) (em23 : m23 = m2 + m3) (emuR : muR = m1 * m23 / Mt)
    (emur : mur = m2 * m3 / m23) :
    mur * muR = m1 * m2 * m3 / Mt := by
  subst emur emuR em23 eMt
  field_simp

/-- For three equal masses, D divided by the squared mass is (En − 2·e1 − 2·e2)² − 4·e1·e2. This expression equals twice the difference between the sum of the squared deviations of the three energies from En/3 and En²/6. -/
theorem equal_mass_dalitz_constraint_as_sum_of_squares (En e1 e2 : ℝ) (hEn : 0 < En) (he1 : 0 < e1) (he2 : 0 < e2) :
    (En - 2 * e1 - 2 * e2) ^ 2 - 4 * e1 * e2 = 2 * ((e1 - En / 3) ^ 2 + (e2 - En / 3) ^ 2 + (2 * En / 3 - e1 - e2) ^ 2 - En ^ 2 / 6) := by
  ring

end ThreeBodyBreakupKinematicsTheDalitz
